import Mathlib

/-!
# A thin film on a Rayleigh wave: effective film modulus and group velocity

A Rayleigh wave runs along z on a substrate carrying a thin, perfectly bonded film with a traction-free top. The surface normal is y, and nothing moves or varies along x. Both solids are linear, isotropic and lossless.

The film's Lamé constants are la (λ) and ms (μ, the film's shear modulus). Eliminating the strain along y from Hooke's law in the film leaves (λ + 2μ) − λ²/(λ + 2μ) as the coefficient of the strain along z in the stress T_zz. This is the effective modulus E₂.

To first order in the film thickness dd (d), the relative shift of the phase velocity is s·k·d. Here kk (k) is the wave number and ss (s) is a dimensionless slope independent of k. With vv (v) the Rayleigh velocity of the bare substrate, the angular frequency is taken as ω = vk(1 + skd).
-/

open Real

namespace AThinFilmOnARayleigh

/-- For positive Lamé constants λ and μ of the film, the effective modulus (λ + 2μ) − λ²/(λ + 2μ) equals 4μ(λ + μ)/(λ + 2μ). -/
theorem effective_film_modulus_closed_form (la ms : ℝ) (hla : 0 < la) (hms : 0 < ms) :
    la + 2 * ms - la ^ 2 / (la + 2 * ms) = 4 * ms * (la + ms) / (la + 2 * ms) := by
  field_simp
  ring

/-- For positive v, k, s and d, the dispersion relation ω = vk(1 + skd) has the group velocity dω/dk = v(1 + 2skd). -/
theorem group_velocity_of_first_order_dispersion (vv kk ss dd : ℝ) (hvv : 0 < vv) (hkk : 0 < kk) (hss : 0 < ss) (hdd : 0 < dd) :
    deriv (fun kk ↦ vv * kk * (1 + ss * kk * dd)) kk = vv * (1 + 2 * ss * kk * dd) := by
  have hder : HasDerivAt (fun kk ↦ vv * kk * (1 + ss * kk * dd)) _ kk :=
    ((hasDerivAt_id' _).const_mul vv).fun_mul ((((hasDerivAt_id' _).const_mul ss).mul_const dd).const_add 1)
  rw [hder.deriv]
  ring

end AThinFilmOnARayleigh
